import Mathlib

/-!
# Ion solvation and reorganisation energy in a dipolar hard-sphere solvent

An ion in a solvent of dipolar hard spheres changes its charge from q0 to q1 at fixed radius. In linear response, its solvation free energy at charge q is −k1·q² with the full solvent response and −k2·q² with the fast response alone. With the slow polarisation equilibrated to q0, it is −k2·q² − 2(k1 − k2)·q·q0 + (k1 − k2)·q0².

In the mean spherical approximation, the solvent's response is expressed through Percus–Yevick hard spheres of packing fraction et = 2·xi. Their pair distribution function has the contact value gc = (1 + et/2)/(1 − et)², and A stands for (1 + 2et)/(1 − et)². The parameter Lx = (1 + 4xi)/(1 − 2xi) is linked to the relative permittivity ε by Lx²(1 + Lx)⁴ = 16ε.
-/

open Real

namespace IonSolvationAndReorganisationEnergyIn

/-- After a sudden change of the ion's charge from q0 to q1, relaxation of the slow polarisation lowers the free energy by (k1 − k2)(q1 − q0)². -/
theorem slow_polarisation_relaxation_energy (k1 k2 q0 q1 : ℝ) :
    (-k2) * q1 ^ 2 - 2 * (k1 - k2) * q1 * q0 + (k1 - k2) * q0 ^ 2 - ((-k2) * q1 ^ 2 - 2 * (k1 - k2) * q1 ^ 2 + (k1 - k2) * q1 ^ 2) = (k1 - k2) * (q1 - q0) ^ 2 := by
  ring

/-- The Percus–Yevick direct correlation function inside the core, taken at a distance of one sphere diameter, equals minus the contact value gc of the pair distribution function. -/
theorem neg_direct_correlation_at_contact_eq_contact_value (et gc : ℝ) (het : 0 < et) (hne : (1 - et) ^ 2 ≠ 0)
    (egc : gc = (1 + et / 2) / (1 - et) ^ 2) :
    -((-((1 + 2 * et) / (1 - et) ^ 2) ^ 2) + 6 * et * ((1 + et / 2) / (1 - et) ^ 2) ^ 2 * 1 - et * ((1 + 2 * et) / (1 - et) ^ 2) ^ 2 * 1 ^ 3 / 2) = gc := by
  subst egc
  grind

/-- The shift from the ion–solvent contact distance to the ion's effective radius, in units of the solvent radius, is the same in both forms: 2(gc/A − 1) = 1/Lx − 1. -/
theorem radius_shift_from_contact_value_eq_shift_from_permittivity_parameter (xi Lx : ℝ) (hxi : 0 < xi) (hne : 1 - 2 * xi ≠ 0)
    (hne1 : (1 + 2 * (2 * xi)) / (1 - 2 * xi) ^ 2 ≠ 0) (hne2 : (1 - 2 * xi) ^ 2 ≠ 0)
    (hne3 : Lx ≠ 0) (eLx : Lx = (1 + 4 * xi) / (1 - 2 * xi)) :
    2 * ((1 + 2 * xi / 2) / (1 - 2 * xi) ^ 2 / ((1 + 2 * (2 * xi)) / (1 - 2 * xi) ^ 2) - 1) = 1 / Lx - 1 := by
  subst eLx
  field_simp
  ring

end IonSolvationAndReorganisationEnergyIn
